import Mathlib

/-!
# Electron emission from a GaN trap with a capture barrier: Arrhenius slopes, pulse filling and field enhancement

A GaN trap exchanges electrons with a non-degenerate conduction band. Detailed balance gives the emission rate eₙ ∝ T²σ·exp(−ΔE/kT), with depth ΔE, capture cross-section σ = s0·exp(−E_b/kT) and capture barrier E_b. A parallel barrierless channel adds a constant s1 to σ.

Here q = 1/T, Bs = E_b/k and Es = (ΔE+E_b)/k. For constant depth Ds = ΔE/k; for a drifting level ΔE/k = Ds−k1·th−k2·th², where th is the temperature.

ph is the filling-pulse length divided by the capture time τ_c, and rr = eₙτ_c. During the pulse the filled fraction f obeys df/d(ph) = 1−(1+rr)f.

bt is the Poole–Frenkel barrier lowering divided by kT. Averaged over directions, with the uphill hemisphere keeping its zero-field share, an electric field multiplies eₙ by Γ = 1/2+[1+(bt−1)exp(bt)]/bt².
-/

open Real

namespace ElectronEmissionFromAGanTrap

/-- The filled fraction f = [1 − exp(−(1 + rr)·ph)]/(1 + rr) satisfies the rate equation of capture and emission, df/d(ph) = 1 − (1 + rr)f. -/
theorem pulse_filling_satisfies_rate_equation (ph rr : ℝ) (hph : 0 < ph) (hrr : 0 < rr) :
    deriv (fun ph ↦ (1 - exp ((-(1 + rr)) * ph)) / (1 + rr)) ph = 1 - (1 + rr) * (1 - exp ((-(1 + rr)) * ph)) / (1 + rr) := by
  have hder : HasDerivAt (fun ph ↦ (1 - exp ((-(1 + rr)) * ph)) / (1 + rr)) _ ph :=
    (((hasDerivAt_id' _).const_mul (-(1 + rr))).exp.const_sub 1).div_const (1 + rr)
  rw [hder.deriv]
  field_simp
  ring

/-- For a depth that falls with temperature through a linear and a quadratic term, the slope of the activation exponent (ΔE(T) + E_b)/kT against 1/T is (ΔE − T·dΔE/dT + E_b)/k. -/
theorem arrhenius_slope_for_quadratically_drifting_level (q Ds Bs k1 k2 : ℝ) (hq : 0 < q) (hDs : 0 < Ds) (hBs : 0 < Bs) (hk1 : 0 < k1)
    (hk2 : 0 < k2) :
    deriv (fun q ↦ (Ds - k1 / q - k2 / q ^ 2 + Bs) * q) q = Ds - k1 * (1 / q) - k2 * (1 / q) ^ 2 - 1 / q * deriv (fun th ↦ Ds - k1 * th - k2 * th ^ 2) (1 / q) + Bs := by
  have hder1 : HasDerivAt (fun q ↦ (Ds - k1 / q - k2 / q ^ 2 + Bs) * q) _ q :=
    (((((hasDerivAt_const _ k1).fun_div (hasDerivAt_id' _) (by positivity)).const_sub Ds).fun_sub ((hasDerivAt_const _ k2).fun_div ((hasDerivAt_id' _).fun_pow 2) (by positivity))).add_const Bs).fun_mul (hasDerivAt_id' _)
  have hder2 : HasDerivAt (fun th ↦ Ds - k1 * th - k2 * th ^ 2) _ (1 / q) :=
    (((hasDerivAt_id' _).const_mul k1).const_sub Ds).fun_sub (((hasDerivAt_id' _).fun_pow 2).const_mul k2)
  rw [hder1.deriv, hder2.deriv]
  grind

/-- For constant depth and a parallel barrierless channel, ln(T²/eₙ) is Ds·q − ln(s1 + s0·exp(−Bs·q)) up to a constant. Its slope against q = 1/T is Ds + Bs·y/(1 + y), where y = (s0/s1)·exp(−Bs·q) is the ratio of captures over the barrier to barrierless captures. -/
theorem arrhenius_slope_with_parallel_barrierless_channel (q s0 s1 Ds Bs : ℝ) (hq : 0 < q) (hs0 : 0 < s0) (hs1 : 0 < s1) (hDs : 0 < Ds)
    (hBs : 0 < Bs) :
    deriv (fun q ↦ Ds * q - log (s1 + s0 * exp ((-Bs) * q))) q = Ds + Bs * (s0 / s1 * exp ((-Bs) * q)) / (1 + s0 / s1 * exp ((-Bs) * q)) := by
  have hder : HasDerivAt (fun q ↦ Ds * q - log (s1 + s0 * exp ((-Bs) * q))) _ q :=
    ((hasDerivAt_id' _).const_mul Ds).fun_sub (((((hasDerivAt_id' _).const_mul (-Bs)).exp.const_mul s0).const_add s1).log (by positivity))
  rw [hder.deriv]
  field_simp
  ring

/-- For bt > 0, the derivative of the direction-averaged Poole–Frenkel factor Γ with respect to bt is [(bt² − 2·bt + 2)·exp(bt) − 2]/bt³. -/
theorem poole_frenkel_enhancement_derivative (bt : ℝ) (hbt : 0 < bt) :
    deriv (fun bt ↦ 1 / 2 + (1 + (bt - 1) * exp bt) / bt ^ 2) bt = ((bt ^ 2 - 2 * bt + 2) * exp bt - 2) / bt ^ 3 := by
  have hder : HasDerivAt (fun bt ↦ 1 / 2 + (1 + (bt - 1) * exp bt) / bt ^ 2) _ bt :=
    (((((hasDerivAt_id' _).sub_const 1).fun_mul (hasDerivAt_id' _).exp).const_add 1).fun_div ((hasDerivAt_id' _).fun_pow 2) (by positivity)).const_add (1 / 2)
  rw [hder.deriv]
  field_simp
  ring

end ElectronEmissionFromAGanTrap
